import Mathlib

/-!
# Linear curve crossing: the fast phase and the force on the ion-pair curve

Two atoms (reduced mass μ, energy E) collide on two linear diabatic curves with forces F₁ > F₂, crossing energy E_X and constant coupling V. Put F = √|F₁F₂|, ΔF = F₁ − F₂, s = sign(F₁F₂). The dimensionless momentum is z = 2sVk/F for wave number k. The positive parameters a and b obey a² = ħ²FΔF/(16μV³) and b² = (E − E_X)ΔF/(2FV). In the momentum-space equations, ww = a²z² − b² is the difference of the Hamiltonian's diagonal elements, and θ = a²z³/6 − b²z/2 is the fast phase.

In a model ionic–covalent crossing, as for LiH, r is the separation and rx the crossing radius. The covalent potential is zero; the Coulombic ion-pair potential is dl·(1 − rx/r), with asymptote dl = e²/(4πε₀rx). Both curves gain the centrifugal energy ex·rx²/r², where ex = ħ²ℓ(ℓ+1)/(2μ·rx²) is the crossing energy E_X for partial wave ℓ.
-/

open Real

namespace LinearCurveCrossingTheFastPhase

/-- For positive z, a and b, the derivative of the fast phase θ = a²z³/6 − b²z/2 with respect to the dimensionless momentum z is ww/2, where ww = a²z² − b². -/
theorem fast_phase_derivative_eq_half_diagonal_difference (z a b ww : ℝ) (hz : 0 < z) (ha : 0 < a) (hb : 0 < b) (eww : ww = a ^ 2 * z ^ 2 - b ^ 2) :
    deriv (fun z ↦ a ^ 2 * z ^ 3 / 6 - b ^ 2 * z / 2) z = ww / 2 := by
  subst eww
  have hder : HasDerivAt (fun z ↦ a ^ 2 * z ^ 3 / 6 - b ^ 2 * z / 2) _ z :=
    ((((hasDerivAt_id' _).fun_pow 3).const_mul (a ^ 2)).div_const 6).fun_sub (((hasDerivAt_id' _).const_mul (b ^ 2)).div_const 2)
  rw [hder.deriv]
  ring

/-- For positive rx, ex and dl, the force on the ion-pair curve, minus the derivative with respect to r of its centrifugal plus Coulombic energy ex·rx²/r² + dl·(1 − rx/r), equals (2·ex − dl)/rx at the crossing radius r = rx. -/
theorem ion_pair_force_at_crossing_radius (rx ex dl : ℝ) (hrx : 0 < rx) (hex : 0 < ex) (hdl : 0 < dl) :
    -deriv (fun r ↦ ex * rx ^ 2 / r ^ 2 + dl * (1 - rx / r)) rx = (2 * ex - dl) / rx := by
  have hder : HasDerivAt (fun r ↦ ex * rx ^ 2 / r ^ 2 + dl * (1 - rx / r)) _ rx :=
    ((hasDerivAt_const _ (ex * rx ^ 2)).fun_div ((hasDerivAt_id' _).fun_pow 2) (by positivity)).fun_add ((((hasDerivAt_const _ rx).fun_div (hasDerivAt_id' _) (by positivity)).const_sub 1).const_mul dl)
  rw [hder.deriv]
  field_simp
  ring

end LinearCurveCrossingTheFastPhase
